import Mathlib

/-!
# Semiclassical energy densities and the Abramov relations at a bond critical point

In atomic units, independent electrons, g per orbital, fill a slowly varying potential v up to the Fermi level μ. Densities are expanded to second order in derivatives of v. Here uu = μ−v, v1 = |∇v| and v2 = ∇²v. With A = 2^(3/2)g/(6π²), rser and Pser are the series for ρ/A and P/A, where ρ is the electron density and P weights each occupied orbital's density by its energy below μ. The Schrödinger-form kinetic-energy density is K = uu·ρ−P.

At a bond critical point, where ∇ρ vanishes, tt = (3/10)(6π²/g)^(2/3)ρ^(5/3) is the Thomas–Fermi term, Lp = ∇²ρ and y = Lp/tt. Taken as given are both series, the gradient-form kinetic-energy density G = tt+Lp/6 (Abramov's for g=2), and the local virial theorem V = Lp/4−2G for the potential-energy density. The total energy density is H = G+V.
-/

open Real

namespace SemiclassicalEnergyDensitiesAndTheAbramov

/-- For positive local Fermi energy uu, the derivative of the series for P/A with respect to uu, at fixed v1 and v2, equals the series for ρ/A. -/
theorem deriv_weighted_density_series_eq_density_series (uu v1 v2 rser : ℝ) (huu : 0 < uu)
    (erser : rser = (√uu) ^ 3 - v2 / (16 * √uu) - v1 ^ 2 / (64 * (√uu) ^ 3)) :
    deriv (fun uu ↦ 2 * (√uu) ^ 5 / 5 - √uu * v2 / 8 + v1 ^ 2 / (32 * √uu)) uu = rser := by
  subst erser
  have hder : HasDerivAt (fun uu ↦ 2 * (√uu) ^ 5 / 5 - √uu * v2 / 8 + v1 ^ 2 / (32 * √uu)) _ uu :=
    ((((((hasDerivAt_id' _).sqrt (by positivity)).fun_pow 5).const_mul 2).div_const 5).fun_sub ((((hasDerivAt_id' _).sqrt (by positivity)).mul_const v2).div_const 8)).fun_add ((hasDerivAt_const _ (v1 ^ 2)).fun_div (((hasDerivAt_id' _).sqrt (by positivity)).const_mul 32) (by positivity))
  rw [hder.deriv]
  field_simp
  ring

/-- For uu > 0, the series for ρ/A and P/A give K/A = uu·rser − Pser = (3/5)uu^(5/2) + √uu·∇²v/16 − 3|∇v|²/(64√uu). -/
theorem schrodinger_kinetic_energy_density_series (uu v1 v2 Pser rser : ℝ) (huu : 0 < uu)
    (ePser : Pser = 2 * (√uu) ^ 5 / 5 - √uu * v2 / 8 + v1 ^ 2 / (32 * √uu))
    (erser : rser = (√uu) ^ 3 - v2 / (16 * √uu) - v1 ^ 2 / (64 * (√uu) ^ 3)) :
    uu * rser - Pser = 3 * (√uu) ^ 5 / 5 + √uu * v2 / 16 - 3 * v1 ^ 2 / (64 * √uu) := by
  subst erser ePser
  field_simp
  rw [Real.sq_sqrt (by positivity)]
  ring

/-- Inserting G = tt + Lp/6 into the local virial theorem gives the potential-energy density V = −2tt − Lp/12. -/
theorem abramov_potential_energy_density (tt Lp : ℝ) (htt : 0 < tt) :
    Lp / 4 - 2 * (tt + Lp / 6) = (-2) * tt - Lp / 12 := by
  ring

/-- The sum of G = tt + Lp/6 and V = Lp/4 − 2G is the total energy density H = Lp/12 − tt. -/
theorem abramov_total_energy_density (tt Lp : ℝ) (htt : 0 < tt) :
    tt + Lp / 6 + Lp / 4 - 2 * (tt + Lp / 6) = Lp / 12 - tt := by
  ring

/-- For tt > 0 and y > 0, the ratio −V/G of the Abramov energy densities equals (24 + y)/(12 + 2y), a function of y alone. -/
theorem abramov_potential_to_kinetic_ratio (y tt : ℝ) (hy : 0 < y) (htt : 0 < tt) :
    (2 * (tt + y * tt / 6) - y * tt / 4) / (tt + y * tt / 6) = (24 + y) / (12 + 2 * y) := by
  field_simp
  ring

/-- For y > 0, the expression (24 + y)/(12 + 2y) for the ratio −V/G equals 2 − 3y/(12 + 2y). -/
theorem abramov_ratio_eq_two_sub_laplacian_term (y : ℝ) (hy : 0 < y) :
    (24 + y) / (12 + 2 * y) = 2 - 3 * y / (12 + 2 * y) := by
  field_simp
  ring

end SemiclassicalEnergyDensitiesAndTheAbramov
